import Mathlib

/-!
# Capture of minority carriers by a disc-shaped hole in a passivating film

A thick crystal fills z > 0, z being the depth. Excess minority carriers diffuse in steady state, without field or bulk recombination, with constant diffusion coefficient DD. The surface captures them only on a disc of radius aa with uniform recombination velocity SS. The capture coefficient K is the capture rate divided by the far-away density. A unit point sink in the surface lowers the density at distance r by 1/(2π·DD·r). Superposing sinks and using a minimum principle gives the bounds, not proved in this file,

1/(π·aa²·SS) + 1/(4·DD·aa) ≤ 1/K ≤ 1/(π·aa²·SS) + 8/(3π²·DD·aa).

The reciprocals of the right and left sides are K₋ and K₊, so K₋ ≤ K ≤ K₊. L is the dimensionless velocity SS·aa/DD. The quantities r, DD, aa, SS and L are positive.
-/

open Real

namespace CaptureOfMinorityCarriersByA

/-- For the density lowering 1/(2π·DD·r) of a point sink, −DD times its derivative in r, multiplied by the hemisphere area 2πr², equals 1 at every radius r > 0. -/
theorem point_sink_flux_through_hemisphere_eq_one (r DD : ℝ) (hr : 0 < r) (hDD : 0 < DD) :
    (-DD) * deriv (fun r ↦ 1 / (2 * π * DD * r)) r * 2 * π * r ^ 2 = 1 := by
  have hder : HasDerivAt (fun r ↦ 1 / (2 * π * DD * r)) _ r :=
    (hasDerivAt_const _ 1).fun_div ((hasDerivAt_id' _).const_mul (2 * π * DD)) (by positivity)
  rw [hder.deriv]
  field_simp
  ring

/-- A density lowering with the depth profile u(z) = (√(aa² + z²) − z)/DD has unit flux at the surface: −DD·du/dz = 1 at z = 0. -/
theorem depth_profile_surface_flux_eq_one (aa DD : ℝ) (haa : 0 < aa) (hDD : 0 < DD) :
    (-DD) * deriv (fun z ↦ (√(aa ^ 2 + z ^ 2) - z) / DD) 0 = 1 := by
  have hder : HasDerivAt (fun z ↦ (√(aa ^ 2 + z ^ 2) - z) / DD) _ 0 :=
    (((((hasDerivAt_id' _).fun_pow 2).const_add (aa ^ 2)).sqrt (by positivity)).fun_sub (hasDerivAt_id' _)).div_const DD
  rw [hder.deriv]
  field_simp
  ring

/-- The expression K₋, the reciprocal of 1/(π·aa²·SS) + 8/(3π²·DD·aa), equals π·aa²·SS/(1 + 8L/(3π)) with L = SS·aa/DD. -/
theorem lower_capture_bound_in_dimensionless_velocity (aa DD SS : ℝ) (haa : 0 < aa) (hDD : 0 < DD) (hSS : 0 < SS) :
    1 / (1 / (π * aa ^ 2 * SS) + 8 / (3 * π ^ 2 * DD * aa)) = π * aa ^ 2 * SS / (1 + 8 * (SS * aa / DD) / (3 * π)) := by
  field_simp

/-- The expression K₊, the reciprocal of 1/(π·aa²·SS) + 1/(4·DD·aa), equals π·aa²·SS/(1 + πL/4) with L = SS·aa/DD. -/
theorem upper_capture_bound_in_dimensionless_velocity (aa DD SS : ℝ) (haa : 0 < aa) (hDD : 0 < DD) (hSS : 0 < SS) :
    1 / (1 / (π * aa ^ 2 * SS) + 1 / (4 * DD * aa)) = π * aa ^ 2 * SS / (1 + π * (SS * aa / DD) / 4) := by
  field_simp

/-- For L > 0, the ratio K₊/K₋ = (1 + 8L/(3π))/(1 + πL/4) has the derivative (8/(3π) − π/4)/(1 + πL/4)² with respect to L. -/
theorem deriv_of_capture_bound_ratio (L : ℝ) (hL : 0 < L) :
    deriv (fun L ↦ (1 + 8 * L / (3 * π)) / (1 + π * L / 4)) L = (8 / (3 * π) - π / 4) / (1 + π * L / 4) ^ 2 := by
  have hder : HasDerivAt (fun L ↦ (1 + 8 * L / (3 * π)) / (1 + π * L / 4)) _ L :=
    ((((hasDerivAt_id' _).const_mul 8).div_const (3 * π)).const_add 1).fun_div ((((hasDerivAt_id' _).const_mul π).div_const 4).const_add 1) (by positivity)
  rw [hder.deriv]
  ring

end CaptureOfMinorityCarriersByA
